import Mathlib

/-!
# Riccati identities for a Darboux step in fixed-energy scattering

For scattering at energy E and wave number k in a central potential V, put x = ln kr and write the reduced radial function as √r·φ. The radial equation becomes d²φ/dx² = (λ² − T)φ, with λ = l + ½ and T = k²r²(1 − V/E). A Darboux step uses two seed solutions, with λ² replaced by α² and β².

Symbols: TT = T, zl = λ², za = α², zb = β², ph = φ, dph = dφ/dx. La and Lb are the seeds' logarithmic x-derivatives. Their x-derivatives dLa and dLb obey the Riccati equations, taken as premises: dLa = za − TT − La², dLb = zb − TT − Lb². Further, gs = (za − zb)/(La − Lb), dgs is its x-derivative by the chain rule, and ws = Lb·ph − dph. The theorems take all quantities real, although the physical seeds are complex.
-/

open Real

namespace RiccatiIdentitiesForADarbouxStep

/-- If La and Lb are positive, distinct and obey their Riccati equations, the x-derivative of gs = (za − zb)/(La − Lb) is dgs = gs·(La + Lb) − gs². -/
theorem darboux_function_derivative_from_riccati (La Lb za zb TT dLa dLb dgs gs : ℝ) (hLa : 0 < La) (hLb : 0 < Lb) (hne : La - Lb ≠ 0)
    (edLa : dLa = za - TT - La ^ 2) (edLb : dLb = zb - TT - Lb ^ 2)
    (edgs : dgs = deriv (fun La ↦ (za - zb) / (La - Lb)) La * dLa + deriv (fun Lb ↦ (za - zb) / (La - Lb)) Lb * dLb)
    (egs : gs = (za - zb) / (La - Lb)) :
    dgs = gs * (La + Lb) - gs ^ 2 := by
  subst egs edgs edLb edLa
  have hder1 : HasDerivAt (fun La ↦ (za - zb) / (La - Lb)) _ La :=
    (hasDerivAt_const _ (za - zb)).fun_div ((hasDerivAt_id' _).sub_const Lb) hne
  have hder2 : HasDerivAt (fun Lb ↦ (za - zb) / (La - Lb)) _ Lb :=
    (hasDerivAt_const _ (za - zb)).fun_div ((hasDerivAt_id' _).const_sub La) hne
  rw [hder1.deriv, hder2.deriv]
  field_simp
  ring

/-- If Lb is positive and obeys its Riccati equation, the x-derivative of ws = Lb·ph − dph, formed by the chain rule with the radial equation's value (zl − TT)·ph for d²φ/dx², equals −(zl − zb)·ph − Lb·ws. -/
theorem auxiliary_wave_derivative (Lb zb zl TT ph dph dLb ws : ℝ) (hLb : 0 < Lb) (edLb : dLb = zb - TT - Lb ^ 2)
    (ews : ws = Lb * ph - dph) :
    deriv (fun Lb ↦ Lb * ph - dph) Lb * dLb + deriv (fun ph ↦ Lb * ph - dph) ph * dph + deriv (fun dph ↦ Lb * ph - dph) dph * (zl - TT) * ph = (-(zl - zb)) * ph - Lb * ws := by
  subst ews edLb
  have hder1 : HasDerivAt (fun Lb ↦ Lb * ph - dph) _ Lb :=
    ((hasDerivAt_id' _).mul_const ph).sub_const dph
  have hder2 : HasDerivAt (fun ph ↦ Lb * ph - dph) _ ph :=
    ((hasDerivAt_id' _).const_mul Lb).sub_const dph
  have hder3 : HasDerivAt (fun dph ↦ Lb * ph - dph) _ dph :=
    (hasDerivAt_id' _).const_sub (Lb * ph)
  rw [hder1.deriv, hder2.deriv, hder3.deriv]
  ring

/-- If La and Lb are positive, distinct and obey their Riccati equations, then M = Lb − gs, with x-derivative dLb − dgs, satisfies dM/dx + M² = za − TT − 2·dgs. This is the Riccati equation for za with TT replaced by TT + 2·dgs. -/
theorem riccati_equation_with_darboux_shifted_potential (La Lb za zb TT dLb dLa dgs gs : ℝ) (hLa : 0 < La) (hLb : 0 < Lb) (hne : La - Lb ≠ 0)
    (edLb : dLb = zb - TT - Lb ^ 2) (edLa : dLa = za - TT - La ^ 2)
    (edgs : dgs = deriv (fun La ↦ (za - zb) / (La - Lb)) La * dLa + deriv (fun Lb ↦ (za - zb) / (La - Lb)) Lb * dLb)
    (egs : gs = (za - zb) / (La - Lb)) :
    dLb - dgs + (Lb - gs) ^ 2 = za - TT - 2 * dgs := by
  subst egs edgs edLa edLb
  have hder1 : HasDerivAt (fun La ↦ (za - zb) / (La - Lb)) _ La :=
    (hasDerivAt_const _ (za - zb)).fun_div ((hasDerivAt_id' _).sub_const Lb) hne
  have hder2 : HasDerivAt (fun Lb ↦ (za - zb) / (La - Lb)) _ Lb :=
    (hasDerivAt_const _ (za - zb)).fun_div ((hasDerivAt_id' _).const_sub La) hne
  rw [hder1.deriv, hder2.deriv]
  field_simp
  ring

end RiccatiIdentitiesForADarbouxStep
